# A real occupation matrix that commutes with all signed permutations is N/d times the identity and has Dudarev energy (U/2)N(1 − N/d)

When a collinear DFT+U calculation without spin-orbit coupling keeps the full cubic symmetry of a site in each spin channel, the Dudarev +U energy of a p shell can be checked from one printed number per spin channel, the trace of the occupation matrix. With the axes along the cube edges, rotations of the cube permute $p_x,p_y,p_z$ up to signs, and this symmetry fixes the whole matrix once its trace is given.

## Orbitals, signs and energy

Let $n$ be a real $d\times d$ matrix for one spin channel, with $N=\operatorname{Tr}n$. The finite type `ι` labels the orbitals, and `Fintype.card ι` is $d$. Neither $n^{\mathsf T}=n$ nor eigenvalues in $[0,1]$ are assumed.

```lean
import Mathlib

open Matrix

namespace DudarevCubicShell

noncomputable section

variable {ι : Type*} [Fintype ι] [DecidableEq ι]
```

A permutation $\sigma$ and signs $s_j=\pm1$ (elements of `ℤˣ`) define $R_{ij}=s_j\,\delta_{i,\sigma(j)}$.

```lean
/-- The signed permutation matrix that sends orbital `j` to `s j` times orbital `σ j`,
where each `s j` is a sign. -/
def signedPerm (σ : Equiv.Perm ι) (s : ι → ℤˣ) : Matrix ι ι ℝ :=
  Matrix.of fun i j => if σ j = i then ((s j : ℤ) : ℝ) else 0
```

The energy is $E=\frac U2\operatorname{Tr}n(1-n)$. The given real number $U$ stands for the effective on-site repulsion, often written $U-J$.

```lean
/-- The Dudarev energy `(U/2) Tr n(1 - n)` of one spin channel with occupation matrix `n`. -/
def dudarevEnergy (U : ℝ) (n : Matrix ι ι ℝ) : ℝ :=
  U / 2 * (n * (1 - n)).trace
```

The potential is $V=U(\tfrac12-n)$.

```lean
/-- The Dudarev potential matrix `U (1/2 - n)` on the orbitals of the shell. -/
def dudarevPotential (U : ℝ) (n : Matrix ι ι ℝ) : Matrix ι ι ℝ :=
  U • ((1 / 2 : ℝ) • (1 : Matrix ι ι ℝ) - n)
```

## (a) Commutation in terms of entries

**Task.** Express $Rn=nR$ through the entries of $n$.

**Solution.** Summing over the intermediate orbital gives
$$(nR)_{ij}=\sum_k n_{ik}s_j\delta_{k,\sigma(j)}=n_{i,\sigma(j)}s_j.$$

```lean
lemma mul_signedPerm_apply (n : Matrix ι ι ℝ) (σ : Equiv.Perm ι) (s : ι → ℤˣ) (i j : ι) :
    (n * signedPerm σ s) i j = n i (σ j) * ((s j : ℤ) : ℝ) := by
  simp [signedPerm, Matrix.mul_apply]
```

Likewise $(Rn)_{\sigma(i),j}=\sum_k s_k\delta_{\sigma(i),\sigma(k)}n_{kj}=s_in_{ij}$. Every row has the form $\sigma(i)$, so commutation means
$$s_in_{ij}=n_{\sigma(i),\sigma(j)}s_j\quad\text{for all }i,j.$$

The proof turns on how Lean handles that last step. `σ.surjective i` supplies a `k` with `σ k = i`, and `rfl` in the `obtain` pattern replaces `i` by `σ k` throughout. The row then has the form that `left` evaluates, and no inverse permutation appears.

```lean
/-- An occupation matrix commutes with a signed permutation exactly when its entries are
carried into each other with the corresponding signs. -/
theorem commutes_iff (n : Matrix ι ι ℝ) (σ : Equiv.Perm ι) (s : ι → ℤˣ) :
    signedPerm σ s * n = n * signedPerm σ s ↔
      ∀ i j, ((s i : ℤ) : ℝ) * n i j = n (σ i) (σ j) * ((s j : ℤ) : ℝ) := by
  have left : ∀ i j, (signedPerm σ s * n) (σ i) j = ((s i : ℤ) : ℝ) * n i j := by
    intro i j
    simp [signedPerm, Matrix.mul_apply]
  constructor
  · intro h i j
    rw [← left, h, mul_signedPerm_apply]
  · intro h
    ext i j
    obtain ⟨k, rfl⟩ := σ.surjective i
    rw [left, mul_signedPerm_apply]
    exact h k j
```

## (b) Sign flips and diagonal matrices

**Task.** Show that $n$ commutes with all sign flips exactly when it is diagonal.

**Solution.** With $\sigma=1$, part (a) reads $s_in_{ij}=n_{ij}s_j$. For $i\ne j$, flip only orbital $i$: then $-n_{ij}=n_{ij}$, so $n_{ij}=0$. Conversely, if $n$ is diagonal, both sides vanish for $i\neq j$ and agree for $i=j$.

```lean
/-- An occupation matrix commutes with all sign flips of the orbitals if and only if it is
diagonal. -/
theorem signFlips_iff_diagonal (n : Matrix ι ι ℝ) :
    (∀ s, signedPerm 1 s * n = n * signedPerm 1 s) ↔ ∀ i j, i ≠ j → n i j = 0 := by
  constructor
  · intro h i j hij
    -- flip the sign of orbital `i` only
    have e := (commutes_iff n 1 _).1 (h fun k => if k = i then -1 else 1) i j
    simp [hij.symm] at e
    linarith
  · intro h s
    refine (commutes_iff n 1 s).2 fun i j => ?_
    simp only [Equiv.Perm.one_apply]
    by_cases hij : i = j
    · subst hij
      ring
    · rw [h i j hij]
      ring
```

## (c) Equal occupations

**Task.** Show that $n$ commutes with every signed permutation exactly when $n=(N/d)\,1$.

**Solution.** Part (b) removes the off-diagonal entries (`off`). Exchanging $i$ and $j$ without signs gives $n_{ii}=n_{jj}$ (`diag`). Hence $N=d\,n_{ii}$, and each diagonal entry is $N/d$. Conversely, a multiple of the identity commutes with everything.

```lean
/-- An occupation matrix commutes with every signed permutation if and only if it is the
identity times the mean occupation per orbital. -/
theorem commutes_all_iff (n : Matrix ι ι ℝ) :
    (∀ σ s, signedPerm σ s * n = n * signedPerm σ s) ↔
      n = (n.trace / Fintype.card ι) • (1 : Matrix ι ι ℝ) := by
  constructor
  · intro h
    have off := (signFlips_iff_diagonal n).1 (h 1)
    -- exchanging two orbitals makes their occupations equal
    have diag : ∀ i j, n i i = n j j := by
      intro i j
      have e := (commutes_iff n _ _).1 (h (Equiv.swap i j) 1) i i
      simpa using e
    ext i j
    by_cases hij : i = j
    · subst hij
      have : Nonempty ι := ⟨i⟩
      have hc : (Fintype.card ι : ℝ) ≠ 0 := Nat.cast_ne_zero.2 Fintype.card_ne_zero
      have ht : n.trace = ∑ _k : ι, n i i := Finset.sum_congr rfl fun k _ => diag k i
      rw [Finset.sum_const, Finset.card_univ, nsmul_eq_mul] at ht
      rw [Matrix.smul_apply, Matrix.one_apply_eq, smul_eq_mul, mul_one, ht,
        mul_div_cancel_left₀ _ hc]
    · simp [off i j hij, hij]
  · intro h σ s
    rw [h]
    simp
```

## (d) The energy from the trace

**Task.** Find $E$ under this symmetry.

**Solution.** Since $1-n=(1-N/d)\,1$ (`hole`), we have $n(1-n)=(1-N/d)\,n$. Taking the trace gives
$$E=\frac U2N\left(1-\frac Nd\right).$$

```lean
/-- If an occupation matrix of `d` orbitals with trace `N` commutes with every signed
permutation, then it is `N/d` times the identity and its Dudarev energy is
`(U/2) N (1 - N/d)`. -/
theorem dudarev_of_signedPerm_symmetry (U : ℝ) (n : Matrix ι ι ℝ)
    (h : ∀ σ s, signedPerm σ s * n = n * signedPerm σ s) :
    n = (n.trace / Fintype.card ι) • (1 : Matrix ι ι ℝ) ∧
      dudarevEnergy U n = U / 2 * n.trace * (1 - n.trace / Fintype.card ι) := by
  have hn := (commutes_all_iff n).1 h
  refine ⟨hn, ?_⟩
  -- the hole matrix `1 - n` is a multiple of the identity too
  have hole : 1 - n = (1 - n.trace / Fintype.card ι) • (1 : Matrix ι ι ℝ) := by
    rw [sub_smul, one_smul, ← hn]
  rw [dudarevEnergy, hole, Matrix.mul_smul, mul_one, Matrix.trace_smul, smul_eq_mul]
  ring
```

## (e) The potential as a derivative

**Task.** Show that $E$ has slope $\operatorname{Tr}(VX)$ along any real matrix $X$.

**Solution.** By cyclicity of the trace,
$$E(n+tX)=\frac U2\left[\operatorname{Tr}n-\operatorname{Tr}n^2+t(\operatorname{Tr}X-2\operatorname{Tr}nX)-t^2\operatorname{Tr}X^2\right].$$
At $t=0$ the slope is $\frac U2(\operatorname{Tr}X-2\operatorname{Tr}nX)=\operatorname{Tr}(VX)$. In the code, `hE` is the expansion and `poly` differentiates it.

```lean
/-- The Dudarev potential is the derivative of the Dudarev energy: along a change `X` of the
occupation matrix the energy has slope `Tr (V X)`. -/
theorem hasDerivAt_dudarevEnergy (U : ℝ) (n X : Matrix ι ι ℝ) :
    HasDerivAt (fun t : ℝ => dudarevEnergy U (n + t • X))
      (dudarevPotential U n * X).trace 0 := by
  have poly : ∀ a b c : ℝ,
      HasDerivAt (fun t : ℝ => U / 2 * (a + t * b - t ^ 2 * c)) (U / 2 * b) 0 := by
    intro a b c
    have h := ((((hasDerivAt_id' (0 : ℝ)).mul_const b).const_add a).fun_sub
      ((hasDerivAt_pow 2 (0 : ℝ)).mul_const c)).const_mul (U / 2)
    exact h.congr_deriv (by simp)
  -- the energy is a quadratic polynomial in `t`
  have hE : (fun t : ℝ => dudarevEnergy U (n + t • X)) = fun t : ℝ =>
      U / 2 * ((n.trace - (n * n).trace) + t * (X.trace - 2 * (n * X).trace)
        - t ^ 2 * (X * X).trace) := by
    funext t
    simp only [dudarevEnergy, mul_sub, mul_one, add_mul, mul_add, Matrix.smul_mul,
      Matrix.mul_smul, Matrix.trace_add, Matrix.trace_sub, Matrix.trace_smul, smul_eq_mul,
      Matrix.trace_mul_comm X n]
    ring
  rw [hE]
  refine (poly _ _ _).congr_deriv ?_
  simp only [dudarevPotential, Matrix.smul_mul, sub_mul, one_mul, Matrix.trace_smul,
    Matrix.trace_sub, smul_eq_mul]
  ring
```

## (f) A rigid shift of the shell

**Task.** Find $V$ under the symmetry, and evaluate $E$ and $V$ for $d=3$, $N=2$, $U=4$ eV.

**Solution.** Inserting $n=(N/d)\,1$ gives $V=U(\tfrac12-N/d)\,1$, the same shift for every orbital. In the example $n=\tfrac23\,1$, $E=2\cdot2\cdot\tfrac13=\tfrac43$ eV, and the shift is $-\tfrac23$ eV. The symmetry-broken filling $\operatorname{diag}(1,1,0)$ has the same trace but $E=0$.

```lean
/-- Under signed permutation symmetry the Dudarev potential shifts all orbitals by the same
amount `U (1/2 - N/d)`. -/
theorem dudarevPotential_of_symmetry (U : ℝ) (n : Matrix ι ι ℝ)
    (h : ∀ σ s, signedPerm σ s * n = n * signedPerm σ s) :
    dudarevPotential U n =
      (U * (1 / 2 - n.trace / Fintype.card ι)) • (1 : Matrix ι ι ℝ) := by
  have hn := (commutes_all_iff n).1 h
  rw [mul_smul, sub_smul, ← hn, dudarevPotential]
```

## (g) Proper rotations suffice for a p shell

**Task.** For $d=3$, assume commutation only when $\det R=1$, and recover the result.

**Solution.** We have $(R^{\mathsf T}R)_{ij}=s_is_j\delta_{\sigma(i),\sigma(j)}=\delta_{ij}$, so $(\det R)^2=1$. If $\det R=-1$, then $-R$ is the signed permutation with signs $-s$, and $\det(-R)=(-1)^3(-1)=1$. So $n$ commutes with $-R$, hence with $R$, and part (d) applies.

This does not carry over to a cubic d shell, whose five orbitals split into $t_{2g}$ and $e_g$ sets.

```lean
/-- For a p shell, commutation with the signed permutations of determinant one, the proper
rotations of the cube, already gives `n = (N/3) 1` and the energy `(U/2) N (1 - N/3)`. -/
theorem cubic_p_shell (U : ℝ) (n : Matrix (Fin 3) (Fin 3) ℝ)
    (h : ∀ σ s, (signedPerm σ s).det = 1 → signedPerm σ s * n = n * signedPerm σ s) :
    n = (n.trace / 3) • (1 : Matrix (Fin 3) (Fin 3) ℝ) ∧
      dudarevEnergy U n = U / 2 * n.trace * (1 - n.trace / 3) := by
  have full : ∀ σ s, signedPerm σ s * n = n * signedPerm σ s := by
    intro σ s
    -- signed permutations are orthogonal, so their determinant is a sign
    have orth : (signedPerm σ s)ᵀ * signedPerm σ s = 1 := by
      ext i j
      rw [mul_signedPerm_apply]
      by_cases hij : i = j
      · subst hij
        rcases Int.units_eq_one_or (s i) with hs | hs <;> simp [signedPerm, hs]
      · simp [signedPerm, hij]
    have hdet := congrArg Matrix.det orth
    rw [Matrix.det_mul, Matrix.det_transpose, Matrix.det_one] at hdet
    rcases mul_self_eq_one_iff.1 hdet with hd | hd
    · exact h σ s hd
    · -- an improper operation is minus a proper one
      have hneg : signedPerm σ (-s) = -signedPerm σ s := by
        ext i j
        by_cases hij : σ j = i <;> simp [signedPerm, hij]
      have e := h σ (-s) (by rw [hneg, Matrix.det_neg, hd, Fintype.card_fin]; norm_num)
      rw [hneg, neg_mul, mul_neg] at e
      exact neg_injective e
  have key := dudarev_of_signedPerm_symmetry U n full
  simp only [Fintype.card_fin, Nat.cast_ofNat] at key
  exact key
```

## (h) Permutations without signs

**Task.** Test whether unsigned permutations are enough.

**Solution.** For $d\ge1$ let every entry of $n$ be $1/d$. Relabelling orbitals changes nothing, and $\operatorname{Tr}n=1$. Also $(n^2)_{ij}=\sum_k d^{-2}=1/d$, so $n^2=n$ and $E=0$: one electron fills the uniform combination of orbitals. For $d\ge2$ and $U\ne0$ this differs from the value $\frac U2(1-\frac1d)$ given by the formula in (d).

```lean
/-- The matrix with all entries `1/d` commutes with all permutations without signs, has trace one
and has Dudarev energy zero. -/
theorem unsigned_permutations_insufficient [Nonempty ι] (U : ℝ) :
    let n : Matrix ι ι ℝ := Matrix.of fun _ _ => 1 / (Fintype.card ι : ℝ)
    (∀ σ, signedPerm σ 1 * n = n * signedPerm σ 1) ∧ n.trace = 1 ∧
      dudarevEnergy U n = 0 := by
  intro n
  have hc : (Fintype.card ι : ℝ) ≠ 0 := Nat.cast_ne_zero.2 Fintype.card_ne_zero
  have idem : n * n = n := by
    ext i j
    simp [n, Matrix.mul_apply, hc]
  refine ⟨fun σ => (commutes_iff n σ 1).2 fun i j => ?_, ?_, ?_⟩
  · simp [n]
  · simp [n, Matrix.trace, hc]
  · rw [dudarevEnergy, mul_sub, mul_one, idem, sub_self, Matrix.trace_zero, mul_zero]

end

end DudarevCubicShell
```

```lean
#print axioms DudarevCubicShell.dudarev_of_signedPerm_symmetry
#print axioms DudarevCubicShell.dudarevPotential_of_symmetry
#print axioms DudarevCubicShell.cubic_p_shell
#print axioms DudarevCubicShell.unsigned_permutations_insufficient
```

```
'DudarevCubicShell.dudarev_of_signedPerm_symmetry' depends on axioms: [propext, Classical.choice, Quot.sound]
'DudarevCubicShell.dudarevPotential_of_symmetry' depends on axioms: [propext, Classical.choice, Quot.sound]
'DudarevCubicShell.cubic_p_shell' depends on axioms: [propext, Classical.choice, Quot.sound]
'DudarevCubicShell.unsigned_permutations_insufficient' depends on axioms: [propext, Classical.choice, Quot.sound]
```
